import Mathlib

/-!
# Elastic electron scattering by ground-state hydrogen in the first Born approximation

A nonrelativistic electron of wave number k scatters elastically from a hydrogen atom with a fixed nucleus and a frozen 1s cloud, in the first Born approximation without exchange. The momentum transfer is ħq, with q = 2k sin(θ/2) at scattering angle θ, and a₀ is the Bohr radius. The Mott–Bethe formula gives the amplitude f = 2(1 − F)/(a₀q²), where the form factor F is the Fourier transform of the electron density. The theorems use the dimensionless variables u = q²a₀² and x = k²a₀². For the 1s density F = 16/(4 + u)², so f/a₀ = 2(1 − F)/u. Integrating |f|² over all directions gives the total elastic cross section σ, with σ/(πa₀²) = [7 − 3/(1 + x) − 3/(1 + x)² − 1/(1 + x)³]/(3x). These expressions are taken as given; the theorems simplify them algebraically.
-/

open Real

namespace ElasticElectronScatteringByGroundState

/-- For u > 0, the Mott–Bethe expression 2(1 − F)/u for f/a₀, with the hydrogen 1s form factor F = 16/(4 + u)², equals 2(8 + u)/(4 + u)². -/
theorem hydrogen_mott_bethe_amplitude_simplifies (u : ℝ) (hu : 0 < u) :
    2 * (1 - 16 / (4 + u) ^ 2) / u = 2 * (8 + u) / (4 + u) ^ 2 := by
  field_simp
  ring

/-- For x > 0, the expression [7 − 3/(1 + x) − 3/(1 + x)² − 1/(1 + x)³]/(3x) for hydrogen's total elastic Born cross section in units of πa₀² equals (7x² + 18x + 12)/(3(1 + x)³). -/
theorem hydrogen_elastic_cross_section_as_single_fraction (x : ℝ) (hx : 0 < x) :
    (7 - 3 / (1 + x) - 3 / (1 + x) ^ 2 - 1 / (1 + x) ^ 3) / (3 * x) = (7 * x ^ 2 + 18 * x + 12) / (3 * (1 + x) ^ 3) := by
  field_simp
  ring

end ElasticElectronScatteringByGroundState
